import Mathlib

/-!
# Ferroelectric film in series with a dielectric spacer: energy and relaxation of the polarisation

A ferroelectric film (thickness df, relative background permittivity eb) and a linear dielectric spacer (thickness di, relative permittivity ei) lie between short-circuited ideal electrodes, with no free interface charge; e0 is the vacuum permittivity. The polarisation P is uniform and normal to the layers, with Landau energy density aP²/2 + bP⁴/4, b > 0. Adding both layers' field energies gives the energy per unit area U(P,D), where D is the electric displacement. Abbreviations are kap = ei·df/di, lam = 1/(e0·(eb+kap)) and Dm = P·kap/(eb+kap).

With viscosity r > 0, the polarisation is assumed to relax in time t as r·dP/dt = E − aP − bP³, where the film field is E = −lam·P. Then u = P² obeys du/dt = −(2/r)(Au+bu²), with A = a + lam. Its initial value is u0; uz denotes u when A = 0.
-/

open Real

namespace FerroelectricFilmInSeriesWithA

/-- For a > 0 and fixed P > 0, the derivative of the energy per unit area U with respect to the displacement D vanishes at D = Dm. -/
theorem energy_stationary_in_displacement (P a b eb ei df di e0 kap Dm : ℝ) (hP : 0 < P) (ha : 0 < a) (hb : 0 < b) (heb : 0 < eb)
    (hei : 0 < ei) (hdf : 0 < df) (hdi : 0 < di) (he0 : 0 < e0) (ekap : kap = ei * df / di)
    (eDm : Dm = P * kap / (eb + kap)) :
    deriv (fun D ↦ df * (a * P ^ 2 / 2 + b * P ^ 4 / 4 + (D - P) ^ 2 / (2 * e0 * eb)) + di * D ^ 2 / (2 * e0 * ei)) Dm = 0 := by
  subst eDm ekap
  have hder : HasDerivAt (fun D ↦ df * (a * P ^ 2 / 2 + b * P ^ 4 / 4 + (D - P) ^ 2 / (2 * e0 * eb)) + di * D ^ 2 / (2 * e0 * ei)) _ (P * (ei * df / di) / (eb + ei * df / di)) :=
    ((((((hasDerivAt_id' _).sub_const P).fun_pow 2).div_const (2 * e0 * eb)).const_add (a * P ^ 2 / 2 + b * P ^ 4 / 4)).const_mul df).fun_add ((((hasDerivAt_id' _).fun_pow 2).const_mul di).div_const (2 * e0 * ei))
  rw [hder.deriv]
  field_simp
  ring

/-- For a > 0 and P > 0, the energy U at D = Dm, divided by the film thickness, equals (a + lam)P²/2 + bP⁴/4. The field energies thus raise the quadratic Landau coefficient from a to a + lam. -/
theorem field_energy_shifts_quadratic_landau_coefficient (P a b eb ei df di e0 kap Dm lam : ℝ) (hP : 0 < P) (ha : 0 < a) (hb : 0 < b)
    (heb : 0 < eb) (hei : 0 < ei) (hdf : 0 < df) (hdi : 0 < di) (he0 : 0 < e0)
    (ekap : kap = ei * df / di) (eDm : Dm = P * kap / (eb + kap))
    (elam : lam = 1 / (e0 * (eb + kap))) :
    (df * (a * P ^ 2 / 2 + b * P ^ 4 / 4 + (Dm - P) ^ 2 / (2 * e0 * eb)) + di * Dm ^ 2 / (2 * e0 * ei)) / df = (a + lam) * P ^ 2 / 2 + b * P ^ 4 / 4 := by
  subst elam eDm ekap
  field_simp
  ring

end FerroelectricFilmInSeriesWithA
